import Mathlib

/-!
# Duty error in an averaging clock correction loop

A linear loop corrects the duty of a clock by comparing its filtered average with half the supply voltage. The duty error is the duty minus 1/2, and e0 > 0 is its value without correction. The amplifier output is zero when the average exceeds half the supply by the offset voltage; v > 0 is this offset divided by the supply voltage. The loop gain g > 0 is the product of amplifier gain, supply voltage and duty reduction per volt of amplifier output. The steady duty error is (e0 + g·v)/(1 + g).

The filter is updated once per clock period, with weight a > 0 for the newest period and 1 − a for the previous output. Its outputs after one, two and three updates, minus half the supply and divided by the supply voltage, are u1, u2 and u3. The starting value on this scale is v. At filter value u, the duty error is e0 − g·(u − v).
-/

open Real

namespace DutyErrorInAnAveragingClock

/-- The steady duty error equals the relative offset plus the difference between the uncorrected error and the relative offset, divided by one plus the loop gain. -/
theorem steady_duty_error_eq_offset_add_reduced_difference (e0 g v : ℝ) (he0 : 0 < e0) (hg : 0 < g) (hv : 0 < v) :
    (e0 + g * v) / (1 + g) = v + (e0 - v) / (1 + g) := by
  field_simp
  ring

/-- After three filter updates, the duty error equals its steady value plus the initial deviation from that value multiplied by (1 − a·(1 + g))³. -/
theorem duty_error_after_three_filter_updates (e0 a g v u1 u2 u3 : ℝ) (he0 : 0 < e0) (ha : 0 < a) (hg : 0 < g) (hv : 0 < v)
    (eu1 : u1 = (1 - a) * v + a * e0) (eu2 : u2 = (1 - a) * u1 + a * (e0 - g * (u1 - v)))
    (eu3 : u3 = (1 - a) * u2 + a * (e0 - g * (u2 - v))) :
    e0 - g * (u3 - v) = (e0 + g * v) / (1 + g) + (1 - a * (1 + g)) ^ 3 * (e0 - (e0 + g * v) / (1 + g)) := by
  subst eu3 eu2 eu1
  field_simp
  ring

end DutyErrorInAnAveragingClock
